import Mathlib

/-!
# Field-induced Pockels response in a silicon p-i-n waveguide

A silicon rib guide has a p-i-n junction with static, signal and optical fields along one cube axis. The intrinsic region has refractive index n and a real, instantaneous third-order susceptibility X, defined by the polarization term ε₀·X·E³. To first order, a field of magnitude F changes its index by 3·X·F²/(2·n).

Fs is the static bias field and f the slow signal field, or its amplitude when the total field is driven between Fs − f and Fs + f. Fb is the breakdown limit on the total field.

For the effective index of the mode, G is the integral over the intrinsic region of the mode's weight for local index changes. Carrier depletion at the doped edges adds b times the field, with b a constant. There u is the total field magnitude and p the bias field at which the slope is taken.
-/

open Real

namespace FieldInducedPockelsResponseInA

/-- The derivative of the intrinsic region's cubic-response index change with respect to the signal field, taken at zero signal, is 3·X·Fs/n. -/
theorem index_slope_at_zero_signal (n X Fs : ℝ) (hn : 0 < n) (hX : 0 < X) (hFs : 0 < Fs) :
    deriv (fun f ↦ 3 * X * (Fs + f) ^ 2 / (2 * n)) 0 = 3 * X * Fs / n := by
  have hder : HasDerivAt (fun f ↦ 3 * X * (Fs + f) ^ 2 / (2 * n)) _ 0 :=
    ((((hasDerivAt_id' _).const_add Fs).fun_pow 2).const_mul (3 * X)).div_const (2 * n)
  rw [hder.deriv]
  ring

/-- If the whole slope of the effective index at bias p is attributed to the cubic response, the susceptibility inferred from it is X + n·b/(3·G·p). The carrier contribution thus makes it too large by n·b/(3·G·p). -/
theorem apparent_susceptibility_with_carrier_excess (n X G b p : ℝ) (hn : 0 < n) (hX : 0 < X) (hG : 0 < G) (hb : 0 < b) (hp : 0 < p) :
    n * deriv (fun u ↦ 3 * G * X * u ^ 2 / (2 * n) + b * u) p / (3 * G * p) = X + n * b / (3 * G * p) := by
  have hder : HasDerivAt (fun u ↦ 3 * G * X * u ^ 2 / (2 * n) + b * u) _ p :=
    ((((hasDerivAt_id' _).fun_pow 2).const_mul (3 * G * X)).div_const (2 * n)).fun_add ((hasDerivAt_id' _).const_mul b)
  rw [hder.deriv]
  field_simp
  ring

/-- Between the total fields Fs − f and Fs + f, the cubic-response index change of the intrinsic region differs by 6·X·Fs·f/n. -/
theorem peak_to_peak_index_change (n X Fs f : ℝ) (hn : 0 < n) (hX : 0 < X) (hFs : 0 < Fs) (hf : 0 < f) :
    3 * X * (Fs + f) ^ 2 / (2 * n) - 3 * X * (Fs - f) ^ 2 / (2 * n) = 6 * X * Fs * f / n := by
  ring

/-- With bias and signal amplitude both equal to half the breakdown field, the peak-to-peak index change is 3·X·Fb²/(2·n). -/
theorem index_swing_at_half_breakdown_bias (n X Fb : ℝ) (hn : 0 < n) (hX : 0 < X) (hFb : 0 < Fb) :
    6 * X * (Fb / 2) * (Fb / 2) / n = 3 * X * Fb ^ 2 / (2 * n) := by
  ring

/-- When the signal amplitude takes up all the field left between bias and breakdown, the peak-to-peak index change is stationary with respect to the bias at Fb/2. -/
theorem index_swing_stationary_at_half_breakdown_bias (n X Fb : ℝ) (hn : 0 < n) (hX : 0 < X) (hFb : 0 < Fb) :
    deriv (fun Fs ↦ 6 * X * Fs * (Fb - Fs) / n) (Fb / 2) = 0 := by
  have hder : HasDerivAt (fun Fs ↦ 6 * X * Fs * (Fb - Fs) / n) _ (Fb / 2) :=
    (((hasDerivAt_id' _).const_mul (6 * X)).fun_mul ((hasDerivAt_id' _).const_sub Fb)).div_const n
  rw [hder.deriv]
  ring

end FieldInducedPockelsResponseInA
